import Mathlib

/-!
# Self-interstitial injection into a slab with an absorbing back face

A surface reaction at depth xs = 0 injects self-interstitials at a constant flux gs into a crystal slab of thickness Ws, initially in equilibrium. Their excess concentration u diffuses with constant diffusivity Ds, without bulk sources, traps or recombination. The fixed front surface removes a flux ks·u, where ks is the constant recombination velocity, so −Ds ∂u/∂xs + ks·u = gs there. The back face absorbs: u = 0 at xs = Ws.

With s the Laplace variable conjugate to time, qs = √(s/Ds). The transform of u, multiplied by s, is

U(xs) = gs/(ks + Ds·qs·coth(qs·Ws)) · sinh(qs·(Ws − xs))/sinh(qs·Ws).

Ex stands for exp(−2·qs·Ws), so coth(qs·Ws) = (1 + Ex)/(1 − Ex), and Ex = 0 corresponds to the half-space. The quantities Ds, ks, gs, qs and Ws are positive.
-/

open Real

namespace SelfInterstitialInjectionIntoASlab

/-- The transformed profile U of the slab with an absorbing back face satisfies the boundary condition at the front surface: at xs = 0, the diffusive term −Ds·dU/dxs and the recombination term ks·U add up to the injected flux gs. -/
theorem absorbing_slab_profile_satisfies_surface_flux_balance (Ds ks gs qs Ws : ℝ) (hDs : 0 < Ds) (hks : 0 < ks) (hgs : 0 < gs) (hqs : 0 < qs)
    (hWs : 0 < Ws) :
    (-Ds) * deriv (fun xs ↦ gs / (ks + Ds * qs * cosh (qs * Ws) / sinh (qs * Ws)) * sinh (qs * (Ws - xs)) / sinh (qs * Ws)) 0 + ks * (gs / (ks + Ds * qs * cosh (qs * Ws) / sinh (qs * Ws)) * sinh (qs * (Ws - 0)) / sinh (qs * Ws)) = gs := by
  have hder : HasDerivAt (fun xs ↦ gs / (ks + Ds * qs * cosh (qs * Ws) / sinh (qs * Ws)) * sinh (qs * (Ws - xs)) / sinh (qs * Ws)) _ 0 :=
    ((((hasDerivAt_id' _).const_sub Ws).const_mul qs).sinh.const_mul (gs / (ks + Ds * qs * cosh (qs * Ws) / sinh (qs * Ws)))).div_const (sinh (qs * Ws))
  rw [hder.deriv]
  field_simp
  ring

/-- The transformed surface excess per unit injected flux, U(0)/gs = 1/(ks + Ds·qs·(1 + Ex)/(1 − Ex)), has the derivative −2·Ds·qs/(ks + Ds·qs)² with respect to Ex at the half-space value Ex = 0. -/
theorem absorbing_slab_surface_response_first_order_coefficient (Ds ks qs : ℝ) (hDs : 0 < Ds) (hks : 0 < ks) (hqs : 0 < qs)
    (hne : ks + Ds * qs * (1 + 0) / (1 - 0) ≠ 0) :
    deriv (fun Ex ↦ 1 / (ks + Ds * qs * (1 + Ex) / (1 - Ex))) 0 = (-2) * Ds * qs / (ks + Ds * qs) ^ 2 := by
  have hder : HasDerivAt (fun Ex ↦ 1 / (ks + Ds * qs * (1 + Ex) / (1 - Ex))) _ 0 :=
    (hasDerivAt_const _ 1).fun_div (((((hasDerivAt_id' _).const_add 1).const_mul (Ds * qs)).fun_div ((hasDerivAt_id' _).const_sub 1) (by positivity)).const_add ks) (by positivity)
  rw [hder.deriv]
  ring

end SelfInterstitialInjectionIntoASlab
